import Mathlib

/-!
# Linear density response in orbital-free and Kohn–Sham theory: algebraic steps

A uniform, spin-unpolarised electron gas at zero temperature is perturbed by a weak local pseudopotential (Hartree atomic units). Orbital-free and Kohn–Sham theory share the same Hartree plus exchange-correlation functional. At a nonzero wavevector q, Kk is the kernel K(q), the Fourier-transformed second variation of the kinetic functional, and ff is the Hartree plus exchange-correlation kernel f(q). Vv and xi are the Fourier amplitudes of the pseudopotential and of the density change δn, both taken real. The symbol p is −χ₀(q), where χ₀ is the independent-electron response to the total potential. The linearised density equations give δn per unit pseudopotential as −1/(K + f) in orbital-free theory and χ₀/(1 − χ₀f) in Kohn–Sham theory.

The propagator calculation of χ₀ multiplies two free Gaussian propagators over a displacement of length x. Here tau is the total imaginary time, split into u·tau and (1 − u)·tau.
-/

open Real

namespace LinearDensityResponseInOrbitalFree

/-- For positive Kk, ff and Vv, the second-order energy per volume of one Fourier component, (Kk + ff)·xi²/2 + Vv·xi, equals the square term (Kk + ff)·(xi + Vv/(Kk + ff))²/2 minus Vv²/(2(Kk + ff)). -/
theorem second_order_mode_energy_completed_square (Kk ff Vv xi : ℝ) (hKk : 0 < Kk) (hff : 0 < ff) (hVv : 0 < Vv) :
    (Kk + ff) * xi ^ 2 / 2 + Vv * xi = (Kk + ff) * (xi + Vv / (Kk + ff)) ^ 2 / 2 - Vv ^ 2 / (2 * (Kk + ff)) := by
  field_simp
  ring

/-- For positive Kk, ff and p, the orbital-free response −1/(Kk + ff) minus the Kohn–Sham response −p/(1 + p·ff) equals −(1 − p·Kk)/((Kk + ff)(1 + p·ff)). -/
theorem orbital_free_minus_kohn_sham_response (Kk ff p : ℝ) (hKk : 0 < Kk) (hff : 0 < ff) (hp : 0 < p) :
    (-1) / (Kk + ff) - (-p) / (1 + p * ff) = (-(1 - p * Kk)) / ((Kk + ff) * (1 + p * ff)) := by
  field_simp
  ring

/-- For positive x, tau and u with u ≠ 1, the negated Gaussian exponents x²/(2σ) at the imaginary times σ = (1 − u)·tau and σ = u·tau add up to the one at σ = u(1 − u)·tau. -/
theorem free_propagator_exponents_add (x tau u : ℝ) (hx : 0 < x) (htau : 0 < tau) (hu : 0 < u) (hne : 2 * (1 - u) * tau ≠ 0)
    (hne1 : 2 * u * (1 - u) * tau ≠ 0) :
    x ^ 2 / (2 * (1 - u) * tau) + x ^ 2 / (2 * u * tau) = x ^ 2 / (2 * u * (1 - u) * tau) := by
  grind

end LinearDensityResponseInOrbitalFree
